import Mathlib

/-!
# Reaction orders and reciprocal rates in mass-action kinetics

Rates follow mass action. The order in a concentration c is (c/r)·dr/dc for rate r. p is the concentration of H⁺, lig that of a ligand L.

Fast equilibria QL²⁺ ⇌ Q²⁺ + L (constant Ka), D₂ ⇌ 2 D (Kb) and D + H⁺ ⇌ DH⁺ (Kc) precede the slow step Q²⁺ + DH⁺ (rate constant ks, rate rf); q and d are the concentrations of QL²⁺ and D₂.

Surface sites of total density mT are protonated in a fast equilibrium (constant Kp); protonated sites react with rate constant kp, at rate rT.

Sites M of density m react without acid (rate constant k0) and with H⁺ (kH), at total rate rp. In the last theorem both paths lead reversibly to an intermediate E, with equilibrium ratio Ke = [E]/[M]. L captures E with rate constant g2; ePar is the steady-state density of E.
-/

open Real

namespace ReactionOrdersAndReciprocalRatesIn

/-- The rate of the slow step between Q²⁺ and DH⁺ has order −1 in the ligand L. -/
theorem order_in_released_ligand_eq_neg_one (ks Ka Kb Kc q d p lig rf : ℝ) (hks : 0 < ks) (hKa : 0 < Ka) (hKb : 0 < Kb)
    (hKc : 0 < Kc) (hq : 0 < q) (hd : 0 < d) (hp : 0 < p) (hlig : 0 < lig)
    (erf : rf = ks * (Ka * q / lig) * (Kc * √(Kb * d) * p)) :
    lig * deriv (fun lig ↦ ks * (Ka * q / lig) * (Kc * √(Kb * d) * p)) lig / rf = -1 := by
  subst erf
  have hder : HasDerivAt (fun lig ↦ ks * (Ka * q / lig) * (Kc * √(Kb * d) * p)) _ lig :=
    (((hasDerivAt_const _ (Ka * q)).fun_div (hasDerivAt_id' _) (by positivity)).const_mul ks).mul_const (Kc * √(Kb * d) * p)
  rw [hder.deriv]
  field_simp
  ring

/-- At fixed total site density, the rate of reaction through the protonated site has order 1/(1 + Kp·p) in H⁺. -/
theorem proton_order_at_fixed_total_site_density (p kp Kp mT rT : ℝ) (hp : 0 < p) (hkp : 0 < kp) (hKp : 0 < Kp) (hmT : 0 < mT)
    (erT : rT = kp * Kp * mT * p / (1 + Kp * p)) :
    p * deriv (fun p ↦ kp * Kp * mT * p / (1 + Kp * p)) p / rT = 1 / (1 + Kp * p) := by
  subst erT
  have hder : HasDerivAt (fun p ↦ kp * Kp * mT * p / (1 + Kp * p)) _ p :=
    ((hasDerivAt_id' _).const_mul (kp * Kp * mT)).fun_div (((hasDerivAt_id' _).const_mul Kp).const_add 1) (by positivity)
  rw [hder.deriv]
  field_simp
  ring

/-- Expressed through the total site density, the reciprocal rate of reaction through the protonated site is a sum of two terms, one inversely proportional to the H⁺ concentration and one independent of it. -/
theorem reciprocal_rate_in_total_density_eq_sum_of_two_terms (p kp Kp mT rT : ℝ) (hp : 0 < p) (hkp : 0 < kp) (hKp : 0 < Kp) (hmT : 0 < mT)
    (erT : rT = kp * Kp * mT * p / (1 + Kp * p)) :
    1 / rT = 1 / (kp * Kp * mT * p) + 1 / (kp * mT) := by
  subst erT
  field_simp

/-- For parallel paths with and without acid, the order of the total rate in H⁺ is kH·p/(k0 + kH·p), the share of the rate carried by the acid path. -/
theorem proton_order_of_parallel_paths_eq_acid_path_share (p k0 kH m rp : ℝ) (hp : 0 < p) (hk0 : 0 < k0) (hkH : 0 < kH) (hm : 0 < m)
    (erp : rp = k0 * m + kH * m * p) :
    p * deriv (fun p ↦ k0 * m + kH * m * p) p / rp = kH * p / (k0 + kH * p) := by
  subst erp
  have hder : HasDerivAt (fun p ↦ k0 * m + kH * m * p) _ p :=
    ((hasDerivAt_id' _).const_mul (kH * m)).const_add (k0 * m)
  rw [hder.deriv]
  field_simp

/-- At the steady-state density of E, the capture rate is the reciprocal of a sum of two reciprocal rates. One is the total rate of opening by both paths, the other the capture rate that E would have in equilibrium with M. -/
theorem capture_rate_with_parallel_opening_eq_series_form (p lig k0 kH m Ke g2 ePar : ℝ) (hp : 0 < p) (hlig : 0 < lig) (hk0 : 0 < k0)
    (hkH : 0 < kH) (hm : 0 < m) (hKe : 0 < Ke) (hg2 : 0 < g2)
    (eePar : ePar = (k0 + kH * p) * m / ((k0 + kH * p) / Ke + g2 * lig)) :
    g2 * lig * ePar = 1 / (1 / (k0 * m + kH * m * p) + 1 / (g2 * Ke * m * lig)) := by
  subst eePar
  field_simp
  ring

end ReactionOrdersAndReciprocalRatesIn
